import Mathlib

/-!
# Energy of a classical Drude particle in a uniform field and beside an ion

A classical Drude particle of charge qd is tied to a fixed core by a harmonic spring of constant ks; its polarisability is α = qd²/ks. In a uniform field of strength Ef, with displacement uu along the field, its energy is ks·uu²/2 − qd·Ef·uu. Energies are counted from the unstretched spring.

Alternatively, a fixed positive point ion at distance R produces the field E at the core. Then yy is the particle's displacement along the ion–core axis, away from the ion, divided by R. With η = αE/(qd·R), the energy in units of ks·R² is yy²/2 + η·(1/(1 + yy) − 1), and equilibrium requires η = yy·(1 + yy)². These two relations are taken as given. The theorems assume that ks, qd, Ef and yy are positive.
-/

open Real

namespace EnergyOfAClassicalDrudeParticle

/-- In a uniform field, the derivative of the energy with respect to the displacement uu vanishes at uu = qd·Ef/ks. -/
theorem uniform_field_energy_stationary_at_induced_displacement (ks qd Ef : ℝ) (hks : 0 < ks) (hqd : 0 < qd) (hEf : 0 < Ef) :
    deriv (fun uu ↦ ks * uu ^ 2 / 2 - qd * Ef * uu) (qd * Ef / ks) = 0 := by
  have hder : HasDerivAt (fun uu ↦ ks * uu ^ 2 / 2 - qd * Ef * uu) _ (qd * Ef / ks) :=
    ((((hasDerivAt_id' _).fun_pow 2).const_mul ks).div_const 2).fun_sub ((hasDerivAt_id' _).const_mul (qd * Ef))
  rw [hder.deriv]
  grind

/-- At the displacement qd·Ef/ks, the spring energy minus the work done by the field equals −α·Ef²/2, with α = qd²/ks. -/
theorem uniform_field_energy_at_equilibrium (ks qd Ef : ℝ) (hks : 0 < ks) (hqd : 0 < qd) (hEf : 0 < Ef) :
    ks * (qd * Ef / ks) ^ 2 / 2 - qd * Ef * (qd * Ef / ks) = (-(qd ^ 2 / ks)) * Ef ^ 2 / 2 := by
  field_simp
  ring

/-- For a positive reduced displacement yy, inserting the equilibrium condition η = yy·(1 + yy)² into the energy beside the ion gives −yy²·(1 + 2·yy)/2, in units of ks·R². -/
theorem reduced_energy_beside_ion_at_equilibrium (yy : ℝ) (hyy : 0 < yy) :
    yy ^ 2 / 2 + yy * (1 + yy) ^ 2 * (1 / (1 + yy) - 1) = (-yy ^ 2) * (1 + 2 * yy) / 2 := by
  field_simp
  ring

end EnergyOfAClassicalDrudeParticle
